import Mathlib

/-!
# Silicon adatoms on an oxide mask with volatile SiO formation

Silicon adatoms on a uniform SiO₂ mask either desorb or react by Si + SiO₂ → 2 SiO. Adatoms do not cluster, SiO leaves without returning, and some oxide always remains. The supply and both rate constants are constant, and the oxide is thinned by this reaction alone.

Fl is the number of adatoms created per unit area and time, kr the reaction probability of an adatom per unit time, and 1/tau its desorption probability per unit time. At time t the number of adatoms per unit area is nt; n0 is its initial value and ns its steady value. The adatom lifetime with both loss routes is ts, ps is the probability that an adatom ends by reaction, and Om is the oxide volume per SiO₂ unit.
-/

open Real

namespace SiliconAdatomsOnAnOxideMask

/-- The time derivative of the exponentially relaxing adatom density equals the supply minus the losses by desorption and reaction. -/
theorem adatom_density_satisfies_balance (t Fl kr tau n0 ns ts nt : ℝ) (ht : 0 < t) (hFl : 0 < Fl) (hkr : 0 < kr) (htau : 0 < tau)
    (hn0 : 0 < n0) (ens : ns = Fl / (1 / tau + kr)) (ets : ts = 1 / (1 / tau + kr))
    (ent : nt = ns + (n0 - ns) * exp ((-t) / ts)) :
    deriv (fun t ↦ Fl / (1 / tau + kr) + (n0 - Fl / (1 / tau + kr)) * exp ((-t) / (1 / (1 / tau + kr)))) t = Fl - nt / tau - kr * nt := by
  subst ent ets ens
  have hder : HasDerivAt (fun t ↦ Fl / (1 / tau + kr) + (n0 - Fl / (1 / tau + kr)) * exp ((-t) / (1 / (1 / tau + kr)))) _ t :=
    (((hasDerivAt_id' _).fun_neg.div_const (1 / (1 / tau + kr))).exp.const_mul (n0 - Fl / (1 / tau + kr))).const_add (Fl / (1 / tau + kr))
  rw [hder.deriv]
  field_simp
  ring

/-- At time zero, the expression for the relaxing adatom density gives the initial density n0. -/
theorem adatom_density_at_time_zero (Fl kr tau n0 : ℝ) (hFl : 0 < Fl) (hkr : 0 < kr) (htau : 0 < tau) (hn0 : 0 < n0) :
    Fl / (1 / tau + kr) + (n0 - Fl / (1 / tau + kr)) * exp ((-0) / (1 / (1 / tau + kr))) = n0 := by
  norm_num

/-- At the steady adatom density, the oxide thinning rate Om · kr · ns equals Fl · Om times the reaction rate constant's share of the total loss rate constant, kr / (kr + 1/tau). -/
theorem steady_thinning_rate (Fl kr tau Om ns : ℝ) (hFl : 0 < Fl) (hkr : 0 < kr) (htau : 0 < tau) (hOm : 0 < Om)
    (ens : ns = Fl / (1 / tau + kr)) :
    Om * kr * ns = Fl * Om * kr / (kr + 1 / tau) := by
  subst ens
  ring

/-- In the steady state, the silicon leaving by desorption and as SiO, counted in atoms per unit area and time, adds up to the adatom supply times 1 + ps. -/
theorem steady_silicon_outflow (Fl kr tau ns ps : ℝ) (hFl : 0 < Fl) (hkr : 0 < kr) (htau : 0 < tau)
    (ens : ns = Fl / (1 / tau + kr)) (eps : ps = kr * tau / (1 + kr * tau)) :
    ns / tau + 2 * kr * ns = Fl * (1 + ps) := by
  subst eps ens
  field_simp
  ring

/-- The ratio of the steady adatom density to its value without the reaction, Fl · tau, equals the desorption probability 1 − ps. -/
theorem steady_density_ratio_eq_desorption_probability (Fl kr tau ns ps : ℝ) (hFl : 0 < Fl) (hkr : 0 < kr) (htau : 0 < tau)
    (ens : ns = Fl / (1 / tau + kr)) (eps : ps = kr * tau / (1 + kr * tau)) :
    ns / (Fl * tau) = 1 - ps := by
  subst eps ens
  field_simp
  ring

end SiliconAdatomsOnAnOxideMask
